import Mathlib

/-!
# Most probable failure point of a linear margin with three mismatch variables

A memory cell has three independent Gaussian mismatch variables x₁, x₂, x₃ with mean zero and positive standard deviations g1, g2, g3. Its margin is linear, M = m + A1·x₁ + A2·x₂ + A3·x₃, where m > 0 is the nominal margin and A1, A2, A3 are the constant sensitivities ∂M/∂x₁, ∂M/∂x₂, ∂M/∂x₃, of either sign. The cell fails when M ≤ 0. The variance of the margin is vM = A1²·g1² + A2²·g2² + A3²·g3², assumed nonzero. The numbers p1, p2, p3 are the values of x₁, x₂, x₃ at the most probable failure point, where the joint density is largest within the failure region: p1 = −m·A1·g1²/vM, and likewise for p2 and p3. The theorems take these expressions for vM, p1, p2 and p3 as hypotheses.
-/

open Real

namespace MostProbableFailurePointOfA

/-- At the point (p1, p2, p3), the margin changes caused by the three mismatches add up to −m. The point thus lies on the failure boundary M = 0. -/
theorem failure_point_has_zero_margin (m g1 g2 g3 A1 A2 A3 vM p1 p2 p3 : ℝ) (hm : 0 < m) (hg1 : 0 < g1) (hg2 : 0 < g2)
    (hg3 : 0 < g3) (hne : vM ≠ 0)
    (evM : vM = A1 ^ 2 * g1 ^ 2 + A2 ^ 2 * g2 ^ 2 + A3 ^ 2 * g3 ^ 2)
    (ep1 : p1 = (-m) * A1 * g1 ^ 2 / vM) (ep2 : p2 = (-m) * A2 * g2 ^ 2 / vM)
    (ep3 : p3 = (-m) * A3 * g3 ^ 2 / vM) :
    A1 * p1 + A2 * p2 + A3 * p3 = -m := by
  subst ep3 ep2 ep1 evM
  field_simp
  ring

/-- With each mismatch measured in its own standard deviation, the squared distance from the nominal cell to the point (p1, p2, p3) equals m²/vM, the squared nominal margin divided by the variance of the margin. -/
theorem failure_point_squared_distance_eq_squared_nominal_margin_div_variance (m g1 g2 g3 A1 A2 A3 vM p1 p2 p3 : ℝ) (hm : 0 < m) (hg1 : 0 < g1) (hg2 : 0 < g2)
    (hg3 : 0 < g3) (hne : vM ≠ 0)
    (evM : vM = A1 ^ 2 * g1 ^ 2 + A2 ^ 2 * g2 ^ 2 + A3 ^ 2 * g3 ^ 2)
    (ep1 : p1 = (-m) * A1 * g1 ^ 2 / vM) (ep2 : p2 = (-m) * A2 * g2 ^ 2 / vM)
    (ep3 : p3 = (-m) * A3 * g3 ^ 2 / vM) :
    p1 ^ 2 / g1 ^ 2 + p2 ^ 2 / g2 ^ 2 + p3 ^ 2 / g3 ^ 2 = m ^ 2 / vM := by
  subst ep3 ep2 ep1 evM
  field_simp

end MostProbableFailurePointOfA
